import Mathlib

/-!
# Temperature oscillations at the interface of a crystal growing from a melt

A crystal grows from a melt; heat moves by conduction. The interface has mean position zz=0. At the melt's edge, zz=dd, the temperature oscillates with amplitude tt and angular frequency ω; at zz=−ll in the crystal it is fixed. The first-order temperature amplitudes u (melt) and w (crystal) obey u″=qq²·u and w″=pp²·w, primes denoting zz-derivatives. Physically qq and pp are √(iω/α), with α the thermal diffusivity of melt and crystal respectively; the theorems take them, and the interface displacement amplitude xx, as positive reals. k1 is the melt's thermal conductivity, HH the latent heat per crystal volume, and g2 the crystal's mean temperature gradient. Neglecting the displacement (wrong at low frequency) gives u(0)=0 and w=0, so the Stefan condition yields the signed growth-rate amplitude vzero=−k1·u′(0)/HH. Keeping the displaced interface at the melting point instead requires w(0)=−g2·xx.
-/

open Real

namespace TemperatureOscillationsAtTheInterfaceOf

/-- For the melt profile u = tt·sinh(qq·zz)/sinh(qq·dd), which neglects the interface displacement, the growth-rate amplitude −k1·u′(0)/HH equals vzero = −k1·tt·qq/(HH·sinh(qq·dd)). -/
theorem growth_rate_amplitude_neglecting_interface_displacement (qq dd k1 tt HH vzero : ℝ) (hqq : 0 < qq) (hdd : 0 < dd) (hk1 : 0 < k1) (htt : 0 < tt)
    (hHH : 0 < HH) (evzero : vzero = (-k1) * tt * qq / (HH * sinh (qq * dd))) :
    (-k1) * deriv (fun zz ↦ tt * sinh (qq * zz) / sinh (qq * dd)) 0 / HH = vzero := by
  subst evzero
  have hder : HasDerivAt (fun zz ↦ tt * sinh (qq * zz) / sinh (qq * dd)) _ 0 :=
    (((hasDerivAt_id' _).const_mul qq).sinh.const_mul tt).div_const (sinh (qq * dd))
  rw [hder.deriv]
  simp
  ring

/-- The crystal profile w = −g2·xx·sinh(pp·(zz+ll))/sinh(pp·ll) takes the value −g2·xx at the mean interface position zz = 0. -/
theorem crystal_amplitude_at_mean_interface (pp ll g2 xx : ℝ) (hpp : 0 < pp) (hll : 0 < ll) (hg2 : 0 < g2) (hxx : 0 < xx) :
    (-g2) * xx * sinh (pp * (0 + ll)) / sinh (pp * ll) = (-g2) * xx := by
  field_simp
  ring

/-- The crystal profile w = −g2·xx·sinh(pp·(zz+ll))/sinh(pp·ll) vanishes at the plane of fixed temperature zz = −ll, stated in the form w(−ll) + tt = tt. -/
theorem crystal_amplitude_vanishes_at_fixed_temperature_plane (pp ll g2 tt xx : ℝ) (hpp : 0 < pp) (hll : 0 < ll) (hg2 : 0 < g2) (htt : 0 < tt)
    (hxx : 0 < xx) :
    (-g2) * xx * sinh (pp * ((-ll) + ll)) / sinh (pp * ll) + tt = tt := by
  norm_num

/-- The crystal profile w = −g2·xx·sinh(pp·(zz+ll))/sinh(pp·ll) has the gradient w′(0) = −g2·xx·pp/tanh(pp·ll) at the mean interface position. -/
theorem crystal_amplitude_gradient_at_mean_interface (pp ll g2 xx : ℝ) (hpp : 0 < pp) (hll : 0 < ll) (hg2 : 0 < g2) (hxx : 0 < xx) :
    deriv (fun zz ↦ (-g2) * xx * sinh (pp * (zz + ll)) / sinh (pp * ll)) 0 = (-g2) * xx * pp / tanh (pp * ll) := by
  have hder : HasDerivAt (fun zz ↦ (-g2) * xx * sinh (pp * (zz + ll)) / sinh (pp * ll)) _ 0 :=
    ((((hasDerivAt_id' _).add_const ll).const_mul pp).sinh.const_mul ((-g2) * xx)).div_const (sinh (pp * ll))
  rw [hder.deriv]
  simp only [Real.sinh_eq, Real.cosh_eq, Real.tanh_eq_sinh_div_cosh]
  field_simp
  ring

end TemperatureOscillationsAtTheInterfaceOf
